import Mathlib

/-!
# Derivatives of the half-angle rotation to relative and centre-of-mass oscillators

Two distinguishable particles of masses m₁ and m₂ sit in concentric isotropic harmonic wells of the same frequency. Their creation operators a₁† and a₂† combine into F₁ = cos(β/2) a₁† − sin(β/2) a₂† and F₂ = sin(β/2) a₁† + cos(β/2) a₂†. At the angle β between 0 and π with tan²(β/2) = m₁/m₂, F₁ creates a quantum of the relative motion and F₂ a quantum of the centre-of-mass motion. With β treated as a variable, the SU(2) rotation that changes between the two bases leads to the equations dF₁/dβ = −F₂/2 and dF₂/dβ = F₁/2.

In the theorems, t is the angle β, taken positive, and derivatives are with respect to t. The symbols xa and xb are arbitrary real numbers, independent of t, standing in for a₁† and a₂† respectively.
-/

open Real

namespace DerivativesOfTheHalfAngleRotation

/-- For t > 0, the derivative of the relative combination cos(t/2)·xa − sin(t/2)·xb with respect to the angle t is minus one half of the centre-of-mass combination sin(t/2)·xa + cos(t/2)·xb. -/
theorem deriv_relative_combination_eq_neg_half_centre_of_mass (t xa xb : ℝ) (ht : 0 < t) :
    deriv (fun t ↦ cos (t / 2) * xa - sin (t / 2) * xb) t = (-(sin (t / 2) * xa + cos (t / 2) * xb)) / 2 := by
  have hder : HasDerivAt (fun t ↦ cos (t / 2) * xa - sin (t / 2) * xb) _ t :=
    (((hasDerivAt_id' _).div_const 2).cos.mul_const xa).fun_sub (((hasDerivAt_id' _).div_const 2).sin.mul_const xb)
  rw [hder.deriv]
  ring

/-- For t > 0, the derivative of the centre-of-mass combination sin(t/2)·xa + cos(t/2)·xb with respect to the angle t is one half of the relative combination cos(t/2)·xa − sin(t/2)·xb. -/
theorem deriv_centre_of_mass_combination_eq_half_relative (t xa xb : ℝ) (ht : 0 < t) :
    deriv (fun t ↦ sin (t / 2) * xa + cos (t / 2) * xb) t = (cos (t / 2) * xa - sin (t / 2) * xb) / 2 := by
  have hder : HasDerivAt (fun t ↦ sin (t / 2) * xa + cos (t / 2) * xb) _ t :=
    (((hasDerivAt_id' _).div_const 2).sin.mul_const xa).fun_add (((hasDerivAt_id' _).div_const 2).cos.mul_const xb)
  rw [hder.deriv]
  ring

end DerivativesOfTheHalfAngleRotation
